import Mathlib

/-!
# Heat and entropy flows of a feedback cantilever with a low-pass memory

A cantilever (deflection x, velocity v, mass mZ, stiffness kZ, friction coefficient gamZ) touches a reservoir with thermal energy EZ = k_BT and feels the feedback force gZ·y. An overdamped memory y, with its own reservoir, has drift u = (x − y)/tauZ and diffusion coefficient D = lZ²/tauZ; tauZ is its time constant and lZ its stationary standard deviation at fixed x. These parameters and dkZ = kZ − gZ are positive. Abbreviations are GamZ = gamZ + mZ/tauZ + kZ·tauZ + gZ·mZ/gamZ and thZ = gZ·lZ²/EZ.

The steady-state covariances are qZ = ⟨vy⟩, vvZ = ⟨v²⟩, xxZ = ⟨x²⟩, xyZ = ⟨xy⟩ and yyZ = ⟨y²⟩; EkZ = mZ·⟨v²⟩ is k_B times the kinetic temperature. Their closed forms are hypotheses, and the expressions for heat and entropy flows are taken as given. The theorems are algebraic identities between these quantities.
-/

open Real

namespace HeatAndEntropyFlowsOfA

/-- For the loop's characteristic cubic, with coefficients mZ·tauZ, mZ + gamZ·tauZ, gamZ + kZ·tauZ and kZ − gZ, the product of the two middle coefficients minus the product of the two outer ones equals gamZ·tauZ·GamZ. -/
theorem routh_hurwitz_difference_eq (mZ gamZ dkZ gZ tauZ kZ GamZ : ℝ) (hmZ : 0 < mZ) (hgamZ : 0 < gamZ) (hdkZ : 0 < dkZ)
    (hgZ : 0 < gZ) (htauZ : 0 < tauZ) (ekZ : kZ = dkZ + gZ)
    (eGamZ : GamZ = gamZ + mZ / tauZ + kZ * tauZ + gZ * mZ / gamZ) :
    (mZ + gamZ * tauZ) * (gamZ + kZ * tauZ) - mZ * tauZ * (kZ - gZ) = gamZ * tauZ * GamZ := by
  subst eGamZ ekZ
  field_simp
  ring

/-- With the steady-state covariances, the heat flow gamZ·(⟨v²⟩ − k_BT/mZ) from the cantilever into its reservoir equals the mean power gZ·⟨vy⟩ of the feedback force. -/
theorem heat_flow_eq_feedback_power (mZ gamZ dkZ gZ tauZ lZ EZ kZ GamZ thZ qZ EkZ vvZ : ℝ) (hmZ : 0 < mZ) (hgamZ : 0 < gamZ)
    (hdkZ : 0 < dkZ) (hgZ : 0 < gZ) (htauZ : 0 < tauZ) (hlZ : 0 < lZ) (hEZ : 0 < EZ)
    (ekZ : kZ = dkZ + gZ) (eGamZ : GamZ = gamZ + mZ / tauZ + kZ * tauZ + gZ * mZ / gamZ)
    (ethZ : thZ = gZ * lZ ^ 2 / EZ) (eqZ : qZ = (-EZ) * (1 - thZ) / GamZ)
    (eEkZ : EkZ = EZ * (1 - gZ * mZ * (1 - thZ) / (gamZ * GamZ))) (evvZ : vvZ = EkZ / mZ) :
    gamZ * (vvZ - EZ / mZ) = gZ * qZ := by
  subst evvZ eEkZ eqZ ethZ eGamZ ekZ
  field_simp
  ring

/-- With the steady-state covariances, the entropy flow from the memory into its reservoir divided by k_B, ⟨u²⟩/D + ⟨∂u/∂y⟩ = ⟨(x − y)²⟩/(tauZ·lZ²) − 1/tauZ, equals −⟨vy⟩/lZ². -/
theorem memory_entropy_flow_eq (mZ gamZ dkZ gZ tauZ lZ EZ kZ GamZ thZ qZ EkZ xyZ xxZ yyZ : ℝ) (hmZ : 0 < mZ)
    (hgamZ : 0 < gamZ) (hdkZ : 0 < dkZ) (hgZ : 0 < gZ) (htauZ : 0 < tauZ) (hlZ : 0 < lZ)
    (hEZ : 0 < EZ) (hne : kZ - gZ ≠ 0) (ekZ : kZ = dkZ + gZ)
    (eGamZ : GamZ = gamZ + mZ / tauZ + kZ * tauZ + gZ * mZ / gamZ)
    (ethZ : thZ = gZ * lZ ^ 2 / EZ) (eqZ : qZ = (-EZ) * (1 - thZ) / GamZ)
    (eEkZ : EkZ = EZ * (1 - gZ * mZ * (1 - thZ) / (gamZ * GamZ)))
    (exyZ : xyZ = (EkZ + kZ * tauZ * qZ) / (kZ - gZ)) (exxZ : xxZ = xyZ - tauZ * qZ)
    (eyyZ : yyZ = xyZ + lZ ^ 2) :
    (xxZ - 2 * xyZ + yyZ) / (tauZ * lZ ^ 2) - 1 / tauZ = (-qZ) / lZ ^ 2 := by
  subst eyyZ exxZ exyZ eEkZ eqZ ethZ eGamZ ekZ
  field_simp
  ring

/-- The steady-state entropy production rate divided by k_B, written as the sum of the flows gZ·qZ/EZ and −qZ/lZ² into the reservoirs of the cantilever and the memory, equals EZ·(1 − thZ)²/(GamZ·lZ²). -/
theorem total_entropy_production_eq (mZ gamZ dkZ gZ tauZ lZ EZ kZ GamZ thZ qZ : ℝ) (hmZ : 0 < mZ) (hgamZ : 0 < gamZ)
    (hdkZ : 0 < dkZ) (hgZ : 0 < gZ) (htauZ : 0 < tauZ) (hlZ : 0 < lZ) (hEZ : 0 < EZ)
    (ekZ : kZ = dkZ + gZ) (eGamZ : GamZ = gamZ + mZ / tauZ + kZ * tauZ + gZ * mZ / gamZ)
    (ethZ : thZ = gZ * lZ ^ 2 / EZ) (eqZ : qZ = (-EZ) * (1 - thZ) / GamZ) :
    gZ * qZ / EZ - qZ / lZ ^ 2 = EZ * (1 - thZ) ^ 2 / (GamZ * lZ ^ 2) := by
  subst eqZ ethZ eGamZ ekZ
  field_simp
  ring

end HeatAndEntropyFlowsOfA
